# In doubles CI for N separated, correlated two-level units, the weight of each excited unit falls as 1/(2N) at large N

Take one unit with two states: a reference at energy $0$ and a double excitation at $2D>0$, coupled by $K\neq0$. The lower eigenvector of the $2\times2$ matrix has weight $\tfrac12\bigl(1-D/\sqrt{D^2+K^2}\bigr)$ on the double.

Now take two such units, far apart, and allow only one of them to be excited at a time. With $d_0$ and $d_1$ the two doubles, $(d_0-d_1)/\sqrt2$ decouples from the reference, while $(d_0+d_1)/\sqrt2$ couples to it with strength $\sqrt2K$. The excited weight is therefore $\tfrac12\bigl(1-D/\sqrt{D^2+2K^2}\bigr)$, shared by two units. For $D=K=1$ each unit has weight $0.106$, against $0.146$ when it is alone. The total excited weight stays below $\tfrac12$ however many units share it.

In Lean 4 with Mathlib:

```lean
import Mathlib

open Matrix Filter Topology

namespace DoublesCILocalWeights

noncomputable section
```

## The matrix, its ground vector and a local observable

For $N$ units the basis is the reference, `none`, and one double per unit, `some i` with $i=0,\dots,N-1$. Here $2D$ is the energy cost of exciting a pair on one unit, and $K$ is the two-electron integral that mixes this double with the reference. The units are identical and non-interacting, and simultaneous excitations are absent, which is the doubles truncation.

```lean
/-- The doubles-CI matrix of `N` separated units: `none` is the reference, `some i` has unit `i`
doubly excited at energy `2 * D`, and `K` couples each double to the reference. -/
def doublesCI (N : ℕ) (D K : ℝ) : Matrix (Option (Fin N)) (Option (Fin N)) ℝ
  | none, none => 0
  | none, some _ => K
  | some _, none => K
  | some i, some j => if i = j then 2 * D else 0
```

A ground vector is a normalised eigenvector whose eigenvalue $E$ is no larger than any other eigenvalue. Its overall sign is left free.

```lean
/-- `v` is a normalised eigenvector of `H` whose energy `E` is the lowest eigenvalue. -/
def IsGroundVector {n : Type*} [Fintype n] (H : Matrix n n ℝ) (E : ℝ) (v : n → ℝ) : Prop :=
  v ⬝ᵥ v = 1 ∧ H *ᵥ v = E • v ∧ ∀ (μ : ℝ) (w : n → ℝ), w ≠ 0 → H *ᵥ w = μ • w → E ≤ μ
```

The energy scale that replaces $\sqrt{D^2+K^2}$ is $S=\sqrt{D^2+NK^2}$.

```lean
/-- The square root `√(D² + N K²)`. -/
def splitting (D K : ℝ) (N : ℕ) : ℝ := Real.sqrt (D ^ 2 + N * K ^ 2)
```

The weight to be established for each excited unit is $p_N=(1-D/S)/(2N)$.

```lean
/-- The weight `(1 - D / √(D² + N K²)) / (2 N)`, for `D > 0` and `N ≥ 1`. -/
def unitWeight (D K : ℝ) (N : ℕ) : ℝ := (1 - D / splitting D K N) / (2 * N)
```

A candidate ground vector has amplitudes
$$v_{\rm ref}=\frac{D+S}{r},\qquad v_i=-\frac{K}{r},\qquad r^2=2S(S+D).$$

```lean
/-- An explicit doubles-CI vector with equal amplitudes on all excited units, for `D > 0`. -/
def groundVector (D K : ℝ) (N : ℕ) : Option (Fin N) → ℝ
  | none => (D + splitting D K N) / Real.sqrt (2 * splitting D K N * (splitting D K N + D))
  | some _ => -K / Real.sqrt (2 * splitting D K N * (splitting D K N + D))
```

An observable of unit $i$ has value $a$ when that unit is unexcited, so $a$ is its Hartree–Fock value, and $b$ when it is doubly excited. The number $t$ connects the reference to that unit's double. It vanishes for a one-electron operator, since the two determinants differ in two spin orbitals. Doubles on different units are not connected, because an operator on one unit cannot move an excitation to another.

```lean
/-- An observable of unit `i`: value `a` if the unit is unexcited, `b` if it is doubly excited,
and matrix element `t` between the reference and the double on that unit. -/
def localObservable {N : ℕ} (i : Fin N) (a b t : ℝ) :
    Matrix (Option (Fin N)) (Option (Fin N)) ℝ
  | none, none => a
  | none, some j => if j = i then t else 0
  | some j, none => if j = i then t else 0
  | some j, k => if k = some j then (if j = i then b else a) else 0
```

## The energy from the amplitude equations

Since $NK^2\ge0$, we have $S^2=D^2+NK^2$ and $S\ge D>0$.

```lean
/-- The square of the splitting is `D² + N K²`, and the splitting is at least `D`. -/
theorem splitting_spec {D : ℝ} (hD : 0 < D) (K : ℝ) (N : ℕ) :
    splitting D K N ^ 2 = D ^ 2 + N * K ^ 2 ∧ D ≤ splitting D K N := by
  have h : 0 ≤ (N : ℝ) * K ^ 2 := by positivity
  exact ⟨Real.sq_sqrt (by positivity), (Real.le_sqrt' hD).mpr (by linarith)⟩
```

Row by row, the eigenvalue problem with eigenvalue $\mu$ reads
$$K\sum_i v_i=\mu v_{\rm ref},\qquad Kv_{\rm ref}+2Dv_i=\mu v_i .$$
The lemma proves the equivalence in both directions by expanding the matrix–vector product.

```lean
/-- The doubles-CI eigenvalue problem written out in amplitudes. -/
theorem eigen_equations {N : ℕ} (D K μ : ℝ) (w : Option (Fin N) → ℝ) :
    doublesCI N D K *ᵥ w = μ • w ↔
      K * ∑ i, w (some i) = μ * w none ∧
        ∀ i, K * w none + 2 * D * w (some i) = μ * w (some i) := by
  have h0 : (doublesCI N D K *ᵥ w) none = K * ∑ i, w (some i) := by
    simp [mulVec, dotProduct, Fintype.sum_option, doublesCI, Finset.mul_sum]
  have hi : ∀ i, (doublesCI N D K *ᵥ w) (some i) = K * w none + 2 * D * w (some i) := by
    intro i
    simp [mulVec, dotProduct, Fintype.sum_option, doublesCI]
  constructor
  · intro h
    exact ⟨h0.symm.trans (congrFun h none), fun i => (hi i).symm.trans (congrFun h (some i))⟩
  · rintro ⟨p, q⟩
    funext x
    cases x with
    | none => exact h0.trans p
    | some i => exact (hi i).trans (q i)
```

Let $\mu<2D$. The second equation gives $(\mu-2D)v_i=Kv_{\rm ref}$. If $v_{\rm ref}$ were zero, every $v_i$ would be zero too, so $v_{\rm ref}\neq0$. Summing over units gives $(\mu-2D)\sum_iv_i=NKv_{\rm ref}$. Multiplying the first equation by $\mu-2D$ then yields
$$\mu(\mu-2D)v_{\rm ref}=NK^2v_{\rm ref},$$
and $v_{\rm ref}$ cancels. In the code, `hne` is the non-vanishing and `hs` the sum.

```lean
/-- Every eigenvalue `μ` below `2 * D` obeys the secular equation `μ (μ - 2 D) = N K²`. -/
theorem secular_equation {N : ℕ} {D K μ : ℝ} {w : Option (Fin N) → ℝ} (hw : w ≠ 0)
    (h : doublesCI N D K *ᵥ w = μ • w) (hμ : μ < 2 * D) : μ * (μ - 2 * D) = N * K ^ 2 := by
  obtain ⟨h0, hi⟩ := (eigen_equations D K μ w).mp h
  have hi' : ∀ i, (μ - 2 * D) * w (some i) = K * w none := fun i => by
    linear_combination -(hi i)
  -- the reference amplitude cannot vanish
  have hne : w none ≠ 0 := by
    intro hz
    apply hw
    funext x
    cases x with
    | none => exact hz
    | some i =>
      have h1 := hi' i
      rw [hz, mul_zero] at h1
      exact (mul_eq_zero.mp h1).resolve_left (by linarith)
  have hs : (μ - 2 * D) * ∑ i, w (some i) = N * (K * w none) := by
    rw [Finset.mul_sum, Finset.sum_congr rfl (fun i _ => hi' i)]
    simp
  exact mul_right_cancel₀ hne (by linear_combination -(μ - 2 * D) * h0 + K * hs)
```

The candidate vector passes three checks, in the order of the proof:

- **Norm:** $(D+S)^2+NK^2=2S^2+2DS=r^2$.
- **Eigenvalue $D-S$:** $-NK^2=D^2-S^2=(D-S)(D+S)$ settles the reference row, and $K(D+S)-2DK=(D-S)(-K)$ the others.
- **Minimality:** an eigenvalue $\mu<D-S$ lies below $2D$, so the secular equation gives $(\mu-D)^2=S^2$. But $\mu-D<-S$ makes the square larger than $S^2$, a contradiction, which `nlinarith` finds.

```lean
/-- The explicit vector is a ground vector of the doubles-CI matrix. -/
theorem groundVector_isGround {D : ℝ} (hD : 0 < D) (K : ℝ) (N : ℕ) :
    IsGroundVector (doublesCI N D K) (D - splitting D K N) (groundVector D K N) := by
  obtain ⟨hS, hDS⟩ := splitting_spec hD K N
  have hSp : 0 < splitting D K N := by linarith
  obtain ⟨r, hr⟩ : ∃ r, r = Real.sqrt (2 * splitting D K N * (splitting D K N + D)) := ⟨_, rfl⟩
  have hr2 : r ^ 2 = 2 * splitting D K N * (splitting D K N + D) := by
    rw [hr]
    exact Real.sq_sqrt (by positivity)
  have hrne : r ^ 2 ≠ 0 := by
    rw [hr2]
    positivity
  have g0 : groundVector D K N none = (D + splitting D K N) / r := by subst hr; rfl
  have gi : ∀ i, groundVector D K N (some i) = -K / r := by intro i; subst hr; rfl
  refine ⟨?_, (eigen_equations _ _ _ _).mpr ⟨?_, fun i => ?_⟩, fun μ w hw h => ?_⟩
  · simp only [dotProduct, Fintype.sum_option, g0, gi, Finset.sum_const, Finset.card_univ,
      Fintype.card_fin, nsmul_eq_mul]
    calc _ = ((D + splitting D K N) ^ 2 + N * K ^ 2) / r ^ 2 := by ring
      _ = 1 := by
        rw [div_eq_one_iff_eq hrne]
        linear_combination -hr2 - hS
  · simp only [g0, gi, Finset.sum_const, Finset.card_univ, Fintype.card_fin, nsmul_eq_mul]
    linear_combination (1 / r) * hS
  · rw [g0, gi]
    ring
  · -- a lower eigenvalue would violate the secular equation
    by_contra hlt
    have hlt' := not_le.mp hlt
    have hsec := secular_equation hw h (by linarith)
    nlinarith
```

## The weight in every ground vector

For $N\ge1$ the weight has a form without the difference $1-D/S$:
$$p_N=\frac{S-D}{2NS}=\frac{S^2-D^2}{2NS(S+D)}=\frac{K^2}{2S(S+D)}.$$

```lean
/-- For `N ≥ 1` the weight equals `K² / (2 S (S + D))` with `S = √(D² + N K²)`. -/
theorem unitWeight_eq {D : ℝ} (hD : 0 < D) (K : ℝ) {N : ℕ} (hN : 0 < N) :
    unitWeight D K N = K ^ 2 / (2 * splitting D K N * (splitting D K N + D)) := by
  obtain ⟨hS, hDS⟩ := splitting_spec hD K N
  have hSp : 0 < splitting D K N := by linarith
  have hN' : (0 : ℝ) < N := by exact_mod_cast hN
  have hq : D / splitting D K N * splitting D K N = D := div_mul_cancel₀ _ hSp.ne'
  rw [unitWeight, div_eq_div_iff (by positivity) (by positivity)]
  linear_combination (-2 * (splitting D K N + D)) * hq + 2 * hS
```

Now let $v$ be any ground vector. Comparing it with the explicit one, each energy is at most the other, so $E=D-S$. The unit equations become $Kv_{\rm ref}=-(D+S)v_i$, and since $D+S\neq0$ all $v_i$ are equal. Normalisation is then $v_{\rm ref}^2+Nv_i^2=1$. Multiplying by $K^2$ and substituting,
$$\bigl[(D+S)^2+NK^2\bigr]v_i^2=K^2,\qquad\text{so}\qquad v_i^2=\frac{K^2}{2S(S+D)}=p_N.$$
There is no division by $K$, so the theorem also covers $K=0$, where the weight is zero. The last `linear_combination` is this substitution.

```lean
/-- In every unit ground vector of the doubles-CI matrix, each excited unit has weight
`(1 - D / √(D² + N K²)) / (2 N)`. -/
theorem excited_weight {N : ℕ} {D K E : ℝ} (hD : 0 < D) {v : Option (Fin N) → ℝ}
    (hv : IsGroundVector (doublesCI N D K) E v) (i : Fin N) :
    v (some i) ^ 2 = unitWeight D K N := by
  obtain ⟨hn, hE, hmin⟩ := hv
  obtain ⟨gn, gE, gmin⟩ := groundVector_isGround hD K N
  obtain ⟨hS, hDS⟩ := splitting_spec hD K N
  have hSp : 0 < splitting D K N := by linarith
  -- both vectors are lowest, so the energies agree
  have hEq : E = D - splitting D K N := by
    apply le_antisymm
    · exact hmin _ _ (fun h => by rw [h] at gn; simp at gn) gE
    · exact gmin _ _ (fun h => by rw [h] at hn; simp at hn) hE
  have hi := ((eigen_equations D K E v).mp hE).2
  rw [hEq] at hi
  -- all excited units carry the same amplitude
  have hsame : ∀ j, v (some j) = v (some i) := fun j =>
    mul_left_cancel₀ (show D + splitting D K N ≠ 0 by positivity)
      (by linear_combination hi j - hi i)
  simp only [dotProduct, Fintype.sum_option, hsame, Finset.sum_const, Finset.card_univ,
    Fintype.card_fin, nsmul_eq_mul] at hn
  have hK : K * v none = -(D + splitting D K N) * v (some i) := by linear_combination hi i
  have hsq : (K * v none) ^ 2 = (D + splitting D K N) ^ 2 * v (some i) ^ 2 := by rw [hK]; ring
  rw [unitWeight_eq hD K i.pos, eq_div_iff (by positivity)]
  linear_combination K ^ 2 * hn - hsq + v (some i) ^ 2 * hS
```

In a calculation, $v_i^2$ is the squared CI coefficient of the double on unit $i$, provided that the orbitals are localised on the units. If the program prints coefficients with the reference set to $1$, they must first be divided by the norm of the whole vector.

## Many units

Multiplying by $N$ leaves $Np_N=\tfrac12(1-D/S)$. For $K\neq0$, $S$ grows without bound, so $D/S\to0$ and the limit is $\tfrac12$. The code takes this limit first and then identifies the two expressions for $N>0$. The weight is close to $1/(2N)$ once $NK^2\gg D^2$; as long as $NK^2\ll D^2$, it is still close to $K^2/(4D^2)$.

```lean
/-- `N` times the weight of one excited unit tends to `1/2` as the number of units grows. -/
theorem total_weight_tendsto (D : ℝ) {K : ℝ} (hK : K ≠ 0) :
    Tendsto (fun N : ℕ => (N : ℝ) * unitWeight D K N) atTop (𝓝 (1 / 2)) := by
  have hK2 : 0 < K ^ 2 := by positivity
  have hS : Tendsto (fun N : ℕ => splitting D K N) atTop atTop :=
    Real.tendsto_sqrt_atTop.comp (tendsto_atTop_add_const_left atTop (D ^ 2)
      (tendsto_natCast_atTop_atTop.atTop_mul_const hK2))
  have h := ((tendsto_const_nhds (x := (1 : ℝ))).sub (hS.const_div_atTop D)).div_const 2
  rw [sub_zero] at h
  refine h.congr' ?_
  filter_upwards [eventually_gt_atTop 0] with N hN
  have hN' : (N : ℝ) ≠ 0 := by exact_mod_cast hN.ne'
  rw [unitWeight, mul_div_assoc', mul_comm (2 : ℝ) (N : ℝ), mul_div_mul_left _ _ hN']
```

For the observable of unit $i$, every basis state except that unit's double contributes the diagonal value $a$. With $v$ normalised,
$$\langle O_i\rangle=a(1-v_i^2)+bv_i^2+2tv_{\rm ref}v_i=a+(b-a)v_i^2+2tv_{\rm ref}v_i .$$
In the proof, `hj` separates the contribution of unit $i$ from the uniform $a$.

```lean
/-- In a normalised CI vector, a local observable differs from its reference value `a` by a
population term and an interference term of its own unit. -/
theorem local_expectation {N : ℕ} (i : Fin N) (a b t : ℝ) {v : Option (Fin N) → ℝ}
    (hv : v ⬝ᵥ v = 1) :
    v ⬝ᵥ (localObservable i a b t *ᵥ v) =
      a + (b - a) * v (some i) ^ 2 + 2 * t * (v none * v (some i)) := by
  have h0 : (localObservable i a b t *ᵥ v) none = a * v none + t * v (some i) := by
    simp [mulVec, dotProduct, Fintype.sum_option, localObservable]
  have hj : ∀ j, v (some j) * (localObservable i a b t *ᵥ v) (some j) =
      a * (v (some j) * v (some j)) +
        if j = i then t * v none * v (some j) + (b - a) * v (some j) ^ 2 else 0 := by
    intro j
    by_cases h : j = i
    · have e : (localObservable i a b t *ᵥ v) (some j) = t * v none + b * v (some j) := by
        simp [mulVec, dotProduct, Fintype.sum_option, localObservable, h]
      rw [e, if_pos h]
      ring
    · have e : (localObservable i a b t *ᵥ v) (some j) = a * v (some j) := by
        simp [mulVec, dotProduct, Fintype.sum_option, localObservable, h]
      rw [e, if_neg h]
      ring
  rw [dotProduct, Fintype.sum_option] at hv
  rw [dotProduct, Fintype.sum_option, h0, Finset.sum_congr rfl (fun j _ => hj j),
    Finset.sum_add_distrib, ← Finset.mul_sum]
  simp only [Finset.sum_ite_eq', Finset.mem_univ, if_true]
  linear_combination a * hv
```

Here $v_i^2=p_N\to0$, hence $|v_i|\to0$. Normalisation gives $|v_{\rm ref}|\le1$, so $|v_{\rm ref}v_i|\le|v_i|\to0$ as well, and $\langle O_i\rangle\to a$. The theorem holds $D$, $K$, $a$, $b$ and $t$ fixed. It allows any choice of ground vector and of observed unit at each size, and its sequence index `N` stands for $N+1$ units, so that there is always a unit to observe.

```lean
/-- Along any sequence of doubles-CI ground vectors for growing numbers of units, the expectation
value of an observable local to one unit tends to its Hartree-Fock value `a`. -/
theorem local_property_tendsto {D K : ℝ} (hD : 0 < D) (hK : K ≠ 0) (a b t : ℝ) (E : ℕ → ℝ)
    (v : ∀ N : ℕ, Option (Fin (N + 1)) → ℝ) (i : ∀ N : ℕ, Fin (N + 1))
    (hv : ∀ N, IsGroundVector (doublesCI (N + 1) D K) (E N) (v N)) :
    Tendsto (fun N => v N ⬝ᵥ (localObservable (i N) a b t *ᵥ v N)) atTop (𝓝 a) := by
  have hw : Tendsto (fun N : ℕ => unitWeight D K N) atTop (𝓝 0) := by
    refine ((total_weight_tendsto D hK).div_atTop tendsto_natCast_atTop_atTop).congr' ?_
    filter_upwards [eventually_gt_atTop 0] with N hN
    exact mul_div_cancel_left₀ _ (by exact_mod_cast hN.ne')
  have h2 : Tendsto (fun N => v N (some (i N)) ^ 2) atTop (𝓝 0) :=
    (hw.comp (tendsto_add_atTop_nat 1)).congr (fun N => (excited_weight hD (hv N) (i N)).symm)
  have h1 : Tendsto (fun N => |v N (some (i N))|) atTop (𝓝 0) := by
    have h := (Real.continuous_sqrt.tendsto 0).comp h2
    rw [Real.sqrt_zero] at h
    exact h.congr (fun N => Real.sqrt_sq_eq_abs _)
  -- the interference term is bounded by the excited amplitude
  have hx : Tendsto (fun N => v N none * v N (some (i N))) atTop (𝓝 0) := by
    refine squeeze_zero_norm (fun N => ?_) h1
    have hn := (hv N).1
    rw [dotProduct, Fintype.sum_option] at hn
    have hs : 0 ≤ ∑ j, v N (some j) * v N (some j) :=
      Finset.sum_nonneg (fun j _ => mul_self_nonneg _)
    have hb : |v N none| ≤ 1 := abs_le.mpr ⟨by nlinarith, by nlinarith⟩
    rw [Real.norm_eq_abs, abs_mul]
    exact mul_le_of_le_one_left (abs_nonneg _) hb
  have h := ((h2.const_mul (b - a)).const_add a).add (hx.const_mul (2 * t))
  simp only [mul_zero, add_zero] at h
  exact h.congr (fun N => (local_expectation (i N) a b t (hv N).1).symm)
```

In practice this shows up when doubles CI is run on a growing number of well-separated copies of one molecule. If the double on each unit puts both electrons of the pair into one virtual spatial orbital, the population of that orbital in this model, read from the one-particle density matrix, is $2v_i^2$, and it shrinks as copies are added.

## The loss already present at two units

Since $K\neq0$, $S$ is strictly larger for $N\ge2$ than for $N=1$. The denominator of $K^2/(2S(S+D))$ is then larger and the weight strictly smaller.

```lean
/-- With two or more units, the weight of each excited unit is strictly smaller than for a
single unit treated alone. -/
theorem unitWeight_lt_single {D K : ℝ} (hD : 0 < D) (hK : K ≠ 0) {N : ℕ} (hN : 2 ≤ N) :
    unitWeight D K N < unitWeight D K 1 := by
  have hK2 : 0 < K ^ 2 := by positivity
  have hN' : (2 : ℝ) ≤ N := by exact_mod_cast hN
  have h1 := (splitting_spec hD K 1).2
  have hlt : splitting D K 1 < splitting D K N := by
    apply Real.sqrt_lt_sqrt (by positivity)
    push_cast
    nlinarith
  have hp : 0 < splitting D K 1 := by linarith
  rw [unitWeight_eq hD K (by omega), unitWeight_eq hD K one_pos]
  exact div_lt_div_of_pos_left hK2 (by positivity) (by nlinarith)

end

end DoublesCILocalWeights
```

The theorem compares doubles CI with doubles CI. Its physical reading rests on a separate, elementary argument: the exact ground state of non-interacting units is a product, in which each unit keeps its single-unit weight. For these idealised two-level units, the loss is thus a size-consistency error in the wavefunction and its local properties, caused by leaving out simultaneous excitations.

```lean
#print axioms DoublesCILocalWeights.local_property_tendsto
#print axioms DoublesCILocalWeights.unitWeight_lt_single
```

```
'DoublesCILocalWeights.local_property_tendsto' depends on axioms: [propext, Classical.choice, Quot.sound]
'DoublesCILocalWeights.unitWeight_lt_single' depends on axioms: [propext, Classical.choice, Quot.sound]
```
